import Mathlib

/-!
# Imaginary-time action for adatom tunnelling with surface friction

An adatom with coordinate X and mass ms crosses a symmetric barrier V₀−½ms·ω_b²X²+uX⁴ and couples linearly to a thermal bath of harmonic oscillators. Imaginary-time paths have period βħ (β=1/k_BT) and action S.

For one oscillator of frequency w and one Fourier mode of frequency nu, y is the oscillator's amplitude and x is the adatom's amplitude times the coupling constant, both taken real. They contribute to S/βħ the bath term nu²y²+w²(y−x)² times half the oscillator's mass.

For the path X=A·cos(ν₁τ), with imaginary time τ and ν₁=2π/βħ, S/βħ is V₀−ms·lam·A²/4+3uA⁴/8 to fourth order in A. Here lam=ω_b²−ν₁²−ν₁γ̂(ν₁), where γ̂ is the Laplace-transformed friction kernel. Thus lam is minus the first mode's stiffness per unit mass, and is positive below the tunnelling crossover temperature.

The theorems assume x, w, nu, ms, u and lam positive.
-/

open Real

namespace ImaginaryTimeActionForAdatomTunnelling

/-- The derivative of the bath term nu²y² + w²(y − x)² with respect to the oscillator amplitude y vanishes at y = w²x/(nu² + w²). -/
theorem bath_term_stationary_amplitude (x w nu : ℝ) (hx : 0 < x) (hw : 0 < w) (hnu : 0 < nu) :
    deriv (fun y ↦ nu ^ 2 * y ^ 2 + w ^ 2 * (y - x) ^ 2) (w ^ 2 * x / (nu ^ 2 + w ^ 2)) = 0 := by
  have hder : HasDerivAt (fun y ↦ nu ^ 2 * y ^ 2 + w ^ 2 * (y - x) ^ 2) _ (w ^ 2 * x / (nu ^ 2 + w ^ 2)) :=
    (((hasDerivAt_id' _).fun_pow 2).const_mul (nu ^ 2)).fun_add ((((hasDerivAt_id' _).sub_const x).fun_pow 2).const_mul (w ^ 2))
  rw [hder.deriv]
  field_simp
  ring

/-- At the oscillator amplitude y = w²x/(nu² + w²), the bath term equals w²·nu²·x²/(nu² + w²). -/
theorem bath_term_value_at_stationary_amplitude (x w nu : ℝ) (hx : 0 < x) (hw : 0 < w) (hnu : 0 < nu) :
    nu ^ 2 * (w ^ 2 * x / (nu ^ 2 + w ^ 2)) ^ 2 + w ^ 2 * (w ^ 2 * x / (nu ^ 2 + w ^ 2) - x) ^ 2 = w ^ 2 * nu ^ 2 * x ^ 2 / (nu ^ 2 + w ^ 2) := by
  field_simp
  ring

/-- At the squared path amplitude A² = ms·lam/(3u), the quadratic and quartic terms of S/βħ, −ms·lam·A²/4 + 3uA⁴/8, sum to −ms²·lam²/(24u). -/
theorem quartic_action_lowering_below_crossover (ms u lam : ℝ) (hms : 0 < ms) (hu : 0 < u) (hlam : 0 < lam) :
    (-ms) * lam * (ms * lam / (3 * u)) / 4 + 3 * u * (ms * lam / (3 * u)) ^ 2 / 8 = (-ms ^ 2) * lam ^ 2 / (24 * u) := by
  field_simp
  ring

end ImaginaryTimeActionForAdatomTunnelling
